import Mathlib

/-!
# Lattice energy of an ionic crystal and its tangent-line approximation

A neutral ionic solid has one kind of cation and one kind of anion, with charges +zp·e and −zm·e. Its formula unit holds np cations and, by neutrality, np·zp/zm anions.

For equal numbers of cations and anions in a rock-salt arrangement, the ions are static point charges, each complex anion being one of them. At nearest-neighbour distance r, the energy per mole of formula units is a Coulomb term −C/r plus a repulsion proportional to exp(−r/w), where w is the range of the repulsion. The strength of the repulsion is set by requiring zero slope of the energy at the equilibrium distance d.

The lattice energy is minus the energy at equilibrium. Divided by C, it is fx = x − w·x², where x = 1/d; x0 is the value of x for a reference solid.
-/

open Real

namespace LatticeEnergyOfAnIonicCrystal

/-- For a neutral formula unit with one kind of cation and one kind of anion, the sum of the squared charge numbers over all ions equals the number of ions times zp·zm. -/
theorem sum_of_squared_charges_eq_ion_count_mul_charge_product (np zp zm : ℝ) (hnp : 0 < np) (hzp : 0 < zp) (hzm : 0 < zm) :
    np * zp ^ 2 + np * zp / zm * zm ^ 2 = (np + np * zp / zm) * zp * zm := by
  field_simp
  ring

/-- At the equilibrium distance d, the Coulomb term and the repulsion add up to −C·(1 − w/d)/d. -/
theorem energy_at_equilibrium_distance (C d w : ℝ) (hC : 0 < C) (hd : 0 < d) (hw : 0 < w) :
    (-C) / d + C * w / d ^ 2 * exp ((d - d) / w) = (-C) * (1 - w / d) / d := by
  simp
  ring

/-- The tangent at x0 to the lattice energy divided by C, as a function of the inverse distance x, is the line (1 − 2·w·x0)·x + w·x0². -/
theorem tangent_line_of_reduced_lattice_energy (w x x0 : ℝ) (hw : 0 < w) (hx : 0 < x) (hx0 : 0 < x0) :
    x0 - w * x0 ^ 2 + deriv (fun x ↦ x - w * x ^ 2) x0 * (x - x0) = (1 - 2 * w * x0) * x + w * x0 ^ 2 := by
  have hder : HasDerivAt (fun x ↦ x - w * x ^ 2) _ x0 :=
    (hasDerivAt_id' _).fun_sub (((hasDerivAt_id' _).fun_pow 2).const_mul w)
  rw [hder.deriv]
  ring

/-- The tangent line taken at x0 exceeds the lattice energy divided by C by exactly w·(x − x0)². -/
theorem tangent_line_sub_reduced_lattice_energy (w x x0 fx : ℝ) (hw : 0 < w) (hx : 0 < x) (hx0 : 0 < x0) (efx : fx = x - w * x ^ 2) :
    (1 - 2 * w * x0) * x + w * x0 ^ 2 - fx = w * (x - x0) ^ 2 := by
  subst efx
  ring

end LatticeEnergyOfAnIonicCrystal
